import Mathlib

/-!
# Decay constants and net destruction constant in a two-state model of SF₆ breakup with recapture

A discharge breaks SF₆ (density P) into SF₅ (density R) and F with first-order rate constant a. SF₅ recaptures F with first-order constant r, the two-body coefficient times the F density, or is removed for good with first-order constant q. The gas is well mixed, without feed or outflow, and a, r and q are positive and constant in time. The rate equations are

dP/dt = −aP + rR, dR/dt = aP − (r + q)R.

Their two decay constants are the zeros of the characteristic polynomial g(λ) = λ² − (a + r + q)λ + aq. If SF₅ is quasi-steady (dR/dt = 0), then dP/dt = −kn·P, where kn = aq/(q + r) is the net destruction constant of SF₆. The theorems are algebraic identities for g.
-/

open Real

namespace DecayConstantsAndNetDestructionConstant

/-- The discriminant (a + r + q)² − 4aq of the characteristic polynomial for the decay constants equals (a − q)² + r² + 2r(a + q). -/
theorem decay_discriminant_eq_sum_of_squares_and_cross_term (a r q : ℝ) (ha : 0 < a) (hr : 0 < r) (hq : 0 < q) :
    (a + r + q) ^ 2 - 4 * a * q = (a - q) ^ 2 + r ^ 2 + 2 * r * (a + q) := by
  ring

/-- At the quasi-steady net destruction constant kn = aq/(q + r), the characteristic polynomial takes the value kn(kn − a). -/
theorem characteristic_polynomial_at_net_destruction_constant (a r q kn : ℝ) (ha : 0 < a) (hr : 0 < r) (hq : 0 < q) (ekn : kn = a * q / (q + r)) :
    kn ^ 2 - (a + r + q) * kn + a * q = kn * (kn - a) := by
  subst ekn
  field_simp
  ring

end DecayConstantsAndNetDestructionConstant
